import Mathlib

/-!
# Close-packing bound on hafnium uptake per deposition cycle

The amide HfL₄, L = N(CH₃)₂, adsorbs on hydroxylated hafnia, consuming one surface hydroxyl per ligand lost. Here ns is the number of ligands per precursor molecule (4 for this amide) and xs the mean number lost per adsorbed Hf, with 1 ≤ xs < ns in the model. Retained ligands are hard discs of diameter ds in an unbounded plane, so their number per area cannot exceed the hexagonal close-packing density sg = 2/(√3·ds²).

The uptake of Hf atoms per area is therefore at most the packing bound sg/(ns − xs) = 2/(√3·ds²·(ns − xs)). With ss hydroxyls per area, it is also at most the hydroxyl bound ss/xs. As functions of xs, the two bounds cross at xs = ns·ss/(sg + ss). All variables are positive reals, and denominators are assumed nonzero.
-/

open Real

namespace ClosePackingBoundOnHafniumUptake

/-- The derivative of the packing bound with respect to the ligand diameter ds, divided by the bound itself, is −2/ds. -/
theorem packing_bound_log_derivative_in_diameter (ds xs ns : ℝ) (hds : 0 < ds) (hxs : 0 < xs) (hns : 0 < ns)
    (hne : 2 / (√3 * ds ^ 2 * (ns - xs)) ≠ 0) (hne1 : √3 * ds ^ 2 * (ns - xs) ≠ 0) :
    deriv (fun ds ↦ 2 / (√3 * ds ^ 2 * (ns - xs))) ds / (2 / (√3 * ds ^ 2 * (ns - xs))) = (-2) / ds := by
  have hder : HasDerivAt (fun ds ↦ 2 / (√3 * ds ^ 2 * (ns - xs))) _ ds :=
    (hasDerivAt_const _ 2).fun_div ((((hasDerivAt_id' _).fun_pow 2).const_mul (√3)).mul_const (ns - xs)) hne1
  rw [hder.deriv]
  grind

/-- The derivative of the packing bound with respect to the number xs of ligands lost per Hf, divided by the bound itself, is 1/(ns − xs). -/
theorem packing_bound_log_derivative_in_ligands_lost (ds xs ns : ℝ) (hds : 0 < ds) (hxs : 0 < xs) (hns : 0 < ns)
    (hne : 2 / (√3 * ds ^ 2 * (ns - xs)) ≠ 0) (hne1 : √3 * ds ^ 2 * (ns - xs) ≠ 0)
    (hne2 : ns - xs ≠ 0) :
    deriv (fun xs ↦ 2 / (√3 * ds ^ 2 * (ns - xs))) xs / (2 / (√3 * ds ^ 2 * (ns - xs))) = 1 / (ns - xs) := by
  have hder : HasDerivAt (fun xs ↦ 2 / (√3 * ds ^ 2 * (ns - xs))) _ xs :=
    (hasDerivAt_const _ 2).fun_div (((hasDerivAt_id' _).const_sub ns).const_mul (√3 * ds ^ 2)) hne1
  rw [hder.deriv]
  field_simp
  ring

/-- When ns·ss/(sg + ss) ligands are lost per Hf, the hydroxyl bound on the uptake equals (sg + ss)/ns. -/
theorem hydroxyl_bound_at_crossing (sg ss ns : ℝ) (hsg : 0 < sg) (hss : 0 < ss) (hns : 0 < ns) :
    ss / (ns * ss / (sg + ss)) = (sg + ss) / ns := by
  field_simp

/-- When ns·ss/(sg + ss) ligands are lost per Hf, the packing bound on the uptake also equals (sg + ss)/ns. -/
theorem packing_bound_at_crossing (sg ss ns : ℝ) (hsg : 0 < sg) (hss : 0 < ss) (hns : 0 < ns)
    (hne : ns - ns * ss / (sg + ss) ≠ 0) :
    sg / (ns - ns * ss / (sg + ss)) = (sg + ss) / ns := by
  grind

/-- At the hydroxyl density ss = sg/(ns − 1), the crossing value ns·ss/(sg + ss) is exactly one ligand lost per Hf. -/
theorem hydroxyl_density_giving_crossing_at_one_ligand_lost (sg ns : ℝ) (hsg : 0 < sg) (hns : 0 < ns) (hne : sg + sg / (ns - 1) ≠ 0)
    (hne1 : ns - 1 ≠ 0) :
    ns * (sg / (ns - 1)) / (sg + sg / (ns - 1)) = 1 := by
  grind

end ClosePackingBoundOnHafniumUptake
